import Mathlib

/-!
# Hydrogen outgassing of a vacuum-fired steel plate: response to thickness and firing temperature

A steel plate of thickness L, with uniform initial hydrogen concentration C, is fired in vacuum for a time tt and later outgasses at a lower temperature. Hydrogen diffuses across the thickness only, without trapping, and its concentration is zero at both faces. Heating and cooling are instantaneous. Dv is the diffusivity during firing and Rr the diffusivity at the moment of reading. The Fourier number of the firing is F = Dv·tt/L²; the small addition between firing and reading is neglected. Keeping only the slowest-decaying term of the series solution, the flux of hydrogen atoms out of one face is (4·Rr·C/L)·exp(−π²F). For the dependence on the absolute firing temperature Tf, Dv is written as Aa·exp(−Ek/Tf), where Aa is the diffusivity prefactor and Ek the activation energy divided by Boltzmann's constant.
-/

open Real

namespace HydrogenOutgassingOfAVacuumFired

/-- For the one-term flux, the derivative of ln(flux) with respect to ln L is −1 + 2π²F, with the firing time, both diffusivities and the initial concentration held fixed. -/
theorem log_deriv_flux_wrt_log_thickness (L Dv tt C Rr : ℝ) (hL : 0 < L) (hDv : 0 < Dv) (htt : 0 < tt) (hC : 0 < C) (hRr : 0 < Rr) :
    L * deriv (fun L ↦ log (4 * Rr * C / L * exp ((-π ^ 2) * Dv * tt / L ^ 2))) L = (-1) + 2 * π ^ 2 * Dv * tt / L ^ 2 := by
  have hder : HasDerivAt (fun L ↦ log (4 * Rr * C / L * exp ((-π ^ 2) * Dv * tt / L ^ 2))) _ L :=
    (((hasDerivAt_const _ (4 * Rr * C)).fun_div (hasDerivAt_id' _) (by positivity)).fun_mul ((hasDerivAt_const _ ((-π ^ 2) * Dv * tt)).fun_div ((hasDerivAt_id' _).fun_pow 2) (by positivity)).exp).log (by positivity)
  rw [hder.deriv]
  field_simp
  ring

/-- The derivative of the flux exponent −π²F with respect to the firing temperature Tf is −π²F·Ek/Tf², at fixed thickness and firing time. -/
theorem deriv_flux_exponent_wrt_firing_temperature (L tt Aa Ek Tf : ℝ) (hL : 0 < L) (htt : 0 < tt) (hAa : 0 < Aa) (hEk : 0 < Ek)
    (hTf : 0 < Tf) :
    deriv (fun Tf ↦ (-π ^ 2) * Aa * exp ((-Ek) / Tf) * tt / L ^ 2) Tf = (-π ^ 2) * Aa * exp ((-Ek) / Tf) * tt / L ^ 2 * Ek / Tf ^ 2 := by
  have hder : HasDerivAt (fun Tf ↦ (-π ^ 2) * Aa * exp ((-Ek) / Tf) * tt / L ^ 2) _ Tf :=
    ((((hasDerivAt_const _ (-Ek)).fun_div (hasDerivAt_id' _) (by positivity)).exp.const_mul ((-π ^ 2) * Aa)).mul_const tt).div_const (L ^ 2)
  rw [hder.deriv]
  ring

end HydrogenOutgassingOfAVacuumFired
